import Mathlib

/-!
# Space-charge flow of field-emitted ions across a planar gap

Ions of mass M and charge qe start at rest and cross a planar gap of width d and voltage V in steady, collisionless, nonrelativistic flow of current density J, without magnetic forces. The potential drop φ(x) from the emitter obeys Poisson's equation d²φ/dx² = β/√φ, with β = (J/ε₀)√(M/(2qe)). The field E = dφ/dx is E₀ at the emitter and E_d at the exit. Integration gives E² = E₀² + 4β√φ and d = (E_d − E₀)²(E_d + 2E₀)/(12β²). With y = E₀d/V, z = E_d·d/V and k = βd²/V^(3/2), these become z² − y² = 4k at the exit and (z − y)²(z + 2y) = 12k².

In the theorems, s is φ, kp is β, f0 is E₀, y is the dimensionless emitter field above, uf is √(1 + 3y), and kf and zf are closed-form expressions in uf for k and z.
-/

open Real

namespace SpaceChargeFlowOfFieldEmitted

/-- For positive φ, β and E₀, half the derivative of the squared field E₀² + 4β√φ with respect to φ equals β/√φ, the right-hand side of Poisson's equation. -/
theorem half_derivative_of_squared_field_eq_poisson_source (s kp f0 : ℝ) (hs : 0 < s) (hkp : 0 < kp) (hf0 : 0 < f0) :
    deriv (fun s ↦ f0 ^ 2 + 4 * kp * √s) s / 2 = kp / √s := by
  have hder : HasDerivAt (fun s ↦ f0 ^ 2 + 4 * kp * √s) _ s :=
    (((hasDerivAt_id' _).sqrt (by positivity)).const_mul (4 * kp)).const_add (f0 ^ 2)
  rw [hder.deriv]
  ring

/-- For y > 0 and uf = √(1 + 3y), the expressions kf = (2 + 3·uf − uf³)/9 for the dimensionless current and zf = (3 − uf)(1 + uf)/3 for the dimensionless exit field satisfy the exit-field relation zf² − y² = 4·kf. -/
theorem closed_forms_satisfy_exit_field_relation (y uf kf zf : ℝ) (hy : 0 < y) (euf : uf = √(1 + 3 * y))
    (ekf : kf = (2 + 3 * uf - uf ^ 3) / 9) (ezf : zf = (3 - uf) * (1 + uf) / 3) :
    zf ^ 2 - y ^ 2 = 4 * kf := by
  subst ezf ekf euf
  grind

/-- For y > 0 and uf = √(1 + 3y), the expressions kf = (2 + 3·uf − uf³)/9 and zf = (3 − uf)(1 + uf)/3 satisfy the dimensionless gap-width relation (zf − y)²(zf + 2y) = 12·kf². -/
theorem closed_forms_satisfy_gap_width_relation (y uf kf zf : ℝ) (hy : 0 < y) (euf : uf = √(1 + 3 * y))
    (ekf : kf = (2 + 3 * uf - uf ^ 3) / 9) (ezf : zf = (3 - uf) * (1 + uf) / 3) :
    (zf - y) ^ 2 * (zf + 2 * y) = 12 * kf ^ 2 := by
  subst ezf ekf euf
  grind

end SpaceChargeFlowOfFieldEmitted
